import Mathlib

/-!
# Inverse susceptibility and spin fluctuations in an itinerant magnet

A paramagnetic itinerant magnet has classical fluctuations of its staggered moment m, treated in the self-consistent Gaussian approximation. With cell volume v, one magnetic site per cell and three moment components, the free energy is (1/v)∫[(a/2)m² + (bb/4)(m²)² + (cc/2)|∇m|²]d³r. Wavenumbers, counted from the staggered wavevector, end at the cutoff Q, with one mode per site and component, so v = 6π²/Q³. The inverse staggered susceptibility divided by cc·Q² is y. The mean square of one moment component is 3k_BT/(cc·Q²) times 1 − √y·arctan(1/√y). For a constant kinetic coefficient and a hyperfine coupling independent of wavevector and temperature, the NMR relaxation rate divided by temperature is proportional to KK = (arctan(1/√y)/√y − 1/(1+y))/2.
-/

open Real

namespace InverseSusceptibilityAndSpinFluctuationsIn

/-- For v = 6π²/Q³, the slope of the inverse susceptibility against k_BT, taken with y neglected inside the mode integral, simplifies from 5·bb·v·Q/(2π²·cc) to 15·bb/(cc·Q²). -/
theorem leading_slope_of_inverse_susceptibility (bb cc Q : ℝ) (hbb : 0 < bb) (hcc : 0 < cc) (hQ : 0 < Q) :
    5 * bb * (6 * π ^ 2 / Q ^ 3) * Q / (2 * π ^ 2 * cc) = 15 * bb / (cc * Q ^ 2) := by
  field_simp
  ring

/-- For y > 0, the negative derivative of the fluctuation function 1 − √y·arctan(1/√y) with respect to y equals the NMR relaxation function KK. -/
theorem neg_deriv_fluctuation_function_eq_relaxation_function (y KK : ℝ) (hy : 0 < y) (eKK : KK = (arctan (1 / √y) / √y - 1 / (1 + y)) / 2) :
    -deriv (fun y ↦ 1 - √y * arctan (1 / √y)) y = KK := by
  subst eKK
  have hder : HasDerivAt (fun y ↦ 1 - √y * arctan (1 / √y)) _ y :=
    (((hasDerivAt_id' _).sqrt (by positivity)).fun_mul ((hasDerivAt_const _ 1).fun_div ((hasDerivAt_id' _).sqrt (by positivity)) (by positivity)).arctan).const_sub 1
  rw [hder.deriv]
  field_simp
  rw [Real.sq_sqrt (by positivity)]
  ring

end InverseSusceptibilityAndSpinFluctuationsIn
